import Mathlib

/-!
# Solids loading of a silica slurry at a viscosity limit

A slurry contains equal silica spheres of core radius aa, each in a rigid shell of thickness dd that moves with it. Its viscosity relative to the liquid is taken as (1 − φₑ/pm)^(−5pm/2) and may be at most N, with N > 1. Here φₑ is the volume fraction of cores and shells together, and pm is its value at which the viscosity diverges. With z = (2/5) ln N, the largest permitted φₑ is pm(1 − exp(−z/pm)). The largest permitted core volume fraction is this value divided by (1 + dd/aa)³, so its logarithm depends on aa and dd only through the term −3 ln(1 + dd/aa).

For the conversion to mass fraction, f1 is the core volume fraction and sr is the density of the core divided by that of the liquid. The shells are filled with liquid of the same density as the liquid outside.
-/

open Real

namespace SolidsLoadingOfASilicaSlurry

/-- At a fixed viscosity limit, the derivative of the largest permitted effective volume fraction with respect to the packing fraction pm is 1 − (1 + z/pm) exp(−z/pm). -/
theorem deriv_max_effective_fraction_wrt_packing_fraction (z pm : ℝ) (hz : 0 < z) (hpm : 0 < pm) :
    deriv (fun pm ↦ pm * (1 - exp ((-z) / pm))) pm = 1 - (1 + z / pm) * exp ((-z) / pm) := by
  have hder : HasDerivAt (fun pm ↦ pm * (1 - exp ((-z) / pm))) _ pm :=
    (hasDerivAt_id' _).fun_mul (((hasDerivAt_const _ (-z)).fun_div (hasDerivAt_id' _) (by positivity)).exp.const_sub 1)
  rw [hder.deriv]
  field_simp
  ring

/-- At fixed core radius, the shell-dependent term of the logarithm of the largest core volume fraction has the derivative −3/(aa + dd) with respect to the shell thickness. -/
theorem deriv_log_max_core_fraction_wrt_shell_thickness (aa dd : ℝ) (haa : 0 < aa) (hdd : 0 < dd) :
    deriv (fun dd ↦ (-3) * log (1 + dd / aa)) dd = (-3) / (aa + dd) := by
  have hder : HasDerivAt (fun dd ↦ (-3) * log (1 + dd / aa)) _ dd :=
    ((((hasDerivAt_id' _).div_const aa).const_add 1).log (by positivity)).const_mul (-3)
  rw [hder.deriv]
  field_simp

/-- At fixed shell thickness, the core radius times the derivative of the same term with respect to the core radius is 3dd/(aa + dd). -/
theorem log_deriv_max_core_fraction_wrt_core_radius (aa dd : ℝ) (haa : 0 < aa) (hdd : 0 < dd) :
    aa * deriv (fun aa ↦ (-3) * log (1 + dd / aa)) aa = 3 * dd / (aa + dd) := by
  have hder : HasDerivAt (fun aa ↦ (-3) * log (1 + dd / aa)) _ aa :=
    ((((hasDerivAt_const _ dd).fun_div (hasDerivAt_id' _) (by positivity)).const_add 1).log (by positivity)).const_mul (-3)
  rw [hder.deriv]
  field_simp
  ring

/-- The derivative of the mass fraction of solid with respect to the core volume fraction is sr/(1 + (sr − 1)f1)², at a fixed density ratio. -/
theorem deriv_mass_fraction_wrt_core_volume_fraction (sr f1 : ℝ) (hsr : 0 < sr) (hf1 : 0 < f1) (hne : sr * f1 + 1 - f1 ≠ 0)
    (hne1 : (1 + (sr - 1) * f1) ^ 2 ≠ 0) :
    deriv (fun f1 ↦ sr * f1 / (sr * f1 + 1 - f1)) f1 = sr / (1 + (sr - 1) * f1) ^ 2 := by
  have hder : HasDerivAt (fun f1 ↦ sr * f1 / (sr * f1 + 1 - f1)) _ f1 :=
    ((hasDerivAt_id' _).const_mul sr).fun_div ((((hasDerivAt_id' _).const_mul sr).add_const 1).fun_sub (hasDerivAt_id' _)) hne
  rw [hder.deriv]
  ring

end SolidsLoadingOfASilicaSlurry
